import Mathlib

/-!
# The Lindemann mechanism and the fall-off of a unimolecular rate coefficient

A uniform gas at fixed temperature reacts by the mass-action steps A + M → A* + M, A* + M → A + M and A* → P, with constant coefficients u1, um and u2 respectively. A* is an energised molecule; the collision partners are equally effective, with constant concentration M. With A* in a steady state, d[P]/dt = k_uni·[A], where k_uni = u1·u2·M/(um·M + u2), with high-concentration limit k∞ = u1·u2/um. Further, w = um·M is the deactivation frequency, ph = u1/um the equilibrium ratio [A*]/[A], and x = um·M/u2 the reduced concentration. Without the steady state, the decay constants λ of the rate equations are the roots of D(λ) = λ² − (ph·w + w + u2)·λ + ph·w·u2. If energised molecules form groups of different energy, kap is one group's reaction rate coefficient and u2 the equilibrium-weighted mean over the groups.
-/

open Real

namespace TheLindemannMechanismAndTheFall

/-- At λ = w + u2, the total loss rate of an energised molecule by deactivation and reaction, the characteristic polynomial D(λ) equals −ph·w². -/
theorem characteristic_polynomial_at_total_loss_rate (u2 w ph : ℝ) (hu2 : 0 < u2) (hw : 0 < w) (hph : 0 < ph) :
    (w + u2) ^ 2 - (ph * w + w + u2) * (w + u2) + ph * w * u2 = (-ph) * w ^ 2 := by
  ring

/-- The derivative of the steady-state rate coefficient k_uni with respect to M, taken at M = 0, equals the activation coefficient u1. -/
theorem falloff_slope_at_zero_concentration (u1 um u2 : ℝ) (hu1 : 0 < u1) (hum : 0 < um) (hu2 : 0 < u2) (hne : um * 0 + u2 ≠ 0) :
    deriv (fun M ↦ u1 * u2 * M / (um * M + u2)) 0 = u1 := by
  have hder : HasDerivAt (fun M ↦ u1 * u2 * M / (um * M + u2)) _ 0 :=
    ((hasDerivAt_id' _).const_mul (u1 * u2)).fun_div (((hasDerivAt_id' _).const_mul um).add_const u2) (by positivity)
  rw [hder.deriv]
  field_simp
  ring

/-- The reciprocal of the steady-state rate coefficient is the sum of the reciprocals of the high-concentration limit and the activation frequency: 1/k_uni = 1/k∞ + 1/(u1·M). -/
theorem lindemann_christiansen_reciprocal_law (u1 um u2 M : ℝ) (hu1 : 0 < u1) (hum : 0 < um) (hu2 : 0 < u2) (hM : 0 < M) :
    1 / (u1 * u2 * M / (um * M + u2)) = 1 / (u1 * u2 / um) + 1 / (u1 * M) := by
  field_simp

/-- At the partner concentration M = x·u2/um, the steady-state rate coefficient equals k∞·x/(1 + x). -/
theorem falloff_in_reduced_concentration (u1 um u2 x : ℝ) (hu1 : 0 < u1) (hum : 0 < um) (hu2 : 0 < u2) (hx : 0 < x) :
    u1 * u2 * (x * u2 / um) / (um * (x * u2 / um) + u2) = u1 * u2 / um * x / (1 + x) := by
  field_simp
  ring

/-- For a rate proportional to x²/(1 + x), the form of the steady-state rate in pure A with M = [A], the reaction order, x times the derivative of ln(x²/(1 + x)) with respect to x, equals 1 + 1/(1 + x). -/
theorem reaction_order_in_reduced_concentration (x : ℝ) (hx : 0 < x) :
    x * deriv (fun x ↦ log (x ^ 2 / (1 + x))) x = 1 + 1 / (1 + x) := by
  have hder : HasDerivAt (fun x ↦ log (x ^ 2 / (1 + x))) _ x :=
    (((hasDerivAt_id' _).fun_pow 2).fun_div ((hasDerivAt_id' _).const_add 1) (by positivity)).log (by positivity)
  rw [hder.deriv]
  field_simp
  ring

/-- The expression w·kap/(w + kap), a group's contribution to the steady-state rate coefficient divided by its equilibrium ratio to A, equals its value at kap = u2, plus the linear term w²·(kap − u2)/(w + u2)², minus w²·(kap − u2)²/((w + u2)²·(w + kap)). -/
theorem group_rate_split_about_mean_coefficient (u2 w kap : ℝ) (hu2 : 0 < u2) (hw : 0 < w) (hkap : 0 < kap) :
    w * kap / (w + kap) = w * u2 / (w + u2) + w ^ 2 * (kap - u2) / (w + u2) ^ 2 - w ^ 2 * (kap - u2) ^ 2 / ((w + u2) ^ 2 * (w + kap)) := by
  field_simp
  ring

end TheLindemannMechanismAndTheFall
